import Mathlib

/-!
# Density profile behind the Scharfetter–Gummel flux

An edge of length h joins node 1 to node 2 in a semiconductor. Electrons move along it by drift and diffusion, with constant temperature T and mobility μ, the Einstein relation for Boltzmann statistics, a linear electrostatic potential ψ and a constant current density J, counted positive from node 1 to node 2.

The nodal electron densities are n1 and n2. With the thermal voltage V_T = k_BT/q and the elementary charge q, dl = (ψ₂ − ψ₁)/V_T is the scaled potential difference, taken positive here. The position s = x/h is the distance x from node 1 divided by the edge length. The scaled current density is jj = hJ/(qμV_T), and prof is the electron density at s.
-/

open Real

namespace DensityProfileBehindTheScharfetterGummel

/-- The exponential density profile with the Scharfetter–Gummel value of the scaled current jj satisfies the scaled drift-diffusion equation dn/ds − dl·n = jj. -/
theorem density_profile_satisfies_drift_diffusion (n1 n2 dl s jj prof : ℝ) (hn1 : 0 < n1) (hn2 : 0 < n2) (hdl : 0 < dl) (hs : 0 < s)
    (hne : exp dl - 1 ≠ 0) (hne1 : 1 - exp (-dl) ≠ 0)
    (ejj : jj = n2 * dl / (exp dl - 1) - n1 * dl / (1 - exp (-dl)))
    (eprof : prof = n1 * exp (dl * s) + jj * (exp (dl * s) - 1) / dl) :
    deriv (fun s ↦ n1 * exp (dl * s) + (n2 * dl / (exp dl - 1) - n1 * dl / (1 - exp (-dl))) * (exp (dl * s) - 1) / dl) s - dl * prof = jj := by
  subst eprof ejj
  have hder : HasDerivAt (fun s ↦ n1 * exp (dl * s) + (n2 * dl / (exp dl - 1) - n1 * dl / (1 - exp (-dl))) * (exp (dl * s) - 1) / dl) _ s :=
    (((hasDerivAt_id' _).const_mul dl).exp.const_mul n1).fun_add (((((hasDerivAt_id' _).const_mul dl).exp.sub_const 1).const_mul (n2 * dl / (exp dl - 1) - n1 * dl / (1 - exp (-dl)))).div_const dl)
  rw [hder.deriv]
  field_simp
  ring

/-- With the Scharfetter–Gummel value of the scaled current, the density profile takes the value n2 at node 2, where s = 1. -/
theorem density_profile_at_node_two_eq_n2 (n1 n2 dl : ℝ) (hn1 : 0 < n1) (hn2 : 0 < n2) (hdl : 0 < dl) (hne : exp dl - 1 ≠ 0)
    (hne1 : 1 - exp (-dl) ≠ 0) :
    n1 * exp (dl * 1) + (n2 * dl / (exp dl - 1) - n1 * dl / (1 - exp (-dl))) * (exp (dl * 1) - 1) / dl = n2 := by
  simp only [Real.exp_add, Real.exp_sub, Real.exp_neg]
  field_simp
  ring

end DensityProfileBehindTheScharfetterGummel
